import Mathlib

/-!
# Faceting of a vicinal surface with steps of finite width

A vicinal surface splits into reconstructed flat facet and a stepped phase of slope s, the tangent of its angle to the facet. The steps have height h, wander without crossing and keep at least the distance d between neighbours; w = d/h. Reconstruction lowers the facet's free energy by Q per unit area. Boundaries between the phases cost nothing.

Per unit area projected onto the facet plane, the stepped phase has the free energy of the unreconstructed facet, plus a term linear in s, plus the interaction term G s³/(1 − w s)². Steps without width have w = 0. At mean slope m, the split surface has the free energy of the reconstructed facet plus m C(s), where C(s) is a constant plus Q/s + G s²/(1 − w s)².

In the first theorem, B is the length of a box holding two steps and x the position of the left one. In the last, x is a slope.
-/

open Real

namespace FacetingOfAVicinalSurfaceWith

/-- The antisymmetric wave function of two steps, built from the two lowest sine states of a box of length B − d, is zero when the steps are at positions x and x + d. -/
theorem two_step_wave_function_vanishes_at_smallest_distance (x B d : ℝ) (hx : 0 < x) (hB : 0 < B) (hd : 0 < d) (hne : B - d ≠ 0) :
    sin (π * x / (B - d)) * sin (2 * π * (x + d - d) / (B - d)) - sin (2 * π * x / (B - d)) * sin (π * (x + d - d) / (B - d)) = 0 := by
  ring

/-- For steps without width, the slope-dependent part of C, Q/s + G s², has the derivative −Q/s² + 2G s with respect to the slope s. -/
theorem deriv_faceting_cost_zero_width (s G Q : ℝ) (hs : 0 < s) (hG : 0 < G) (hQ : 0 < Q) :
    deriv (fun s ↦ Q / s + G * s ^ 2) s = (-Q) / s ^ 2 + 2 * G * s := by
  have hder : HasDerivAt (fun s ↦ Q / s + G * s ^ 2) _ s :=
    ((hasDerivAt_const _ Q).fun_div (hasDerivAt_id' _) (by positivity)).fun_add (((hasDerivAt_id' _).fun_pow 2).const_mul G)
  rw [hder.deriv]
  ring

/-- For steps with a width, the slope-dependent part of C, Q/s + G s²/(1 − w s)², has the derivative −Q/s² + 2G s/(1 − w s)³ with respect to the slope s. -/
theorem deriv_faceting_cost_finite_width (s G w Q : ℝ) (hs : 0 < s) (hG : 0 < G) (hw : 0 < w) (hQ : 0 < Q)
    (hne : (1 - w * s) ^ 2 ≠ 0) (hne1 : (1 - w * s) ^ 3 ≠ 0) :
    deriv (fun s ↦ Q / s + G * s ^ 2 / (1 - w * s) ^ 2) s = (-Q) / s ^ 2 + 2 * G * s / (1 - w * s) ^ 3 := by
  have hder : HasDerivAt (fun s ↦ Q / s + G * s ^ 2 / (1 - w * s) ^ 2) _ s :=
    ((hasDerivAt_const _ Q).fun_div (hasDerivAt_id' _) (by positivity)).fun_add ((((hasDerivAt_id' _).fun_pow 2).const_mul G).fun_div ((((hasDerivAt_id' _).const_mul w).const_sub 1).fun_pow 2) hne)
  rw [hder.deriv]
  grind

/-- The pressure of the steps, which is s times the slope derivative of the interaction term G s³/(1 − w s)² minus the term itself, equals 2G [s/(1 − w s)]³. -/
theorem step_pressure_finite_width (s G w : ℝ) (hs : 0 < s) (hG : 0 < G) (hw : 0 < w) (hne : (1 - w * s) ^ 2 ≠ 0)
    (hne1 : 1 - w * s ≠ 0) :
    s * deriv (fun s ↦ G * s ^ 3 / (1 - w * s) ^ 2) s - G * s ^ 3 / (1 - w * s) ^ 2 = 2 * G * (s / (1 - w * s)) ^ 3 := by
  have hder : HasDerivAt (fun s ↦ G * s ^ 3 / (1 - w * s) ^ 2) _ s :=
    (((hasDerivAt_id' _).fun_pow 3).const_mul G).fun_div ((((hasDerivAt_id' _).const_mul w).const_sub 1).fun_pow 2) hne
  rw [hder.deriv]
  grind

/-- The factor 1/(1 − w x)³, by which the step width multiplies the Q that makes C stationary at slope x, has the derivative 3w with respect to x at x = 0. -/
theorem deriv_width_factor_of_facet_energy_gain_at_zero_slope (w : ℝ) (hw : 0 < w) (hne : (1 - w * 0) ^ 3 ≠ 0) :
    deriv (fun x ↦ 1 / (1 - w * x) ^ 3) 0 = 3 * w := by
  have hder : HasDerivAt (fun x ↦ 1 / (1 - w * x) ^ 3) _ 0 :=
    (hasDerivAt_const _ 1).fun_div ((((hasDerivAt_id' _).const_mul w).const_sub 1).fun_pow 3) (by positivity)
  rw [hder.deriv]
  ring

end FacetingOfAVicinalSurfaceWith
